import Mathlib

/-!
# Temperature dependence of the PbO pressure window of PbHfO₃

An unstrained PbHfO₃ film is held under PbO vapour, treated as an ideal gas. At equilibrium it is single phase between two PbO pressures: at the lower edge it decomposes into solid HfO₂ and PbO vapour, and at the upper edge, the vapour pressure of pure solid PbO, solid PbO condenses. PbHfO₃ is a line compound, and the enthalpies and the entropy are taken as independent of temperature.

x is the absolute temperature of the film. hs is the molar sublimation enthalpy of PbO divided by the gas constant R. hf and sf are the molar enthalpy and entropy of the reaction PbO(s) + HfO₂(s) → PbHfO₃(s), each divided by R. The logarithm of the upper edge is −hs/x plus a constant, and that of the lower edge is larger by (hf − x·sf)/x, a negative number when the window is open.
-/

open Real

namespace TemperatureDependenceOfThePboPressure

/-- The logarithm of the lower edge pressure, written without its additive constant, has the temperature derivative (hs − hf)/x². -/
theorem deriv_log_lower_edge_pressure (x hs hf sf : ℝ) (hx : 0 < x) (hhs : 0 < hs) :
    deriv (fun x ↦ (-hs) / x + (hf - x * sf) / x) x = (hs - hf) / x ^ 2 := by
  have hder : HasDerivAt (fun x ↦ (-hs) / x + (hf - x * sf) / x) _ x :=
    ((hasDerivAt_const _ (-hs)).fun_div (hasDerivAt_id' _) (by positivity)).fun_add ((((hasDerivAt_id' _).mul_const sf).const_sub hf).fun_div (hasDerivAt_id' _) (by positivity))
  rw [hder.deriv]
  ring

/-- The logarithmic width of the window, which is the logarithm of the ratio of the upper to the lower edge pressure, has the temperature derivative hf/x². -/
theorem deriv_log_window_width (x hf sf : ℝ) (hx : 0 < x) :
    deriv (fun x ↦ (-(hf - x * sf)) / x) x = hf / x ^ 2 := by
  have hder : HasDerivAt (fun x ↦ (-(hf - x * sf)) / x) _ x :=
    (((hasDerivAt_id' _).mul_const sf).const_sub hf).fun_neg.fun_div (hasDerivAt_id' _) (by positivity)
  rw [hder.deriv]
  ring

end TemperatureDependenceOfThePboPressure
